import Mathlib

/-!
# Algebraic identities for the collective mode frequencies of a trapped condensate

A harmonically trapped Bose–Einstein condensate with repulsive contact interaction is treated at zero temperature, in mean-field theory and the Thomas–Fermi limit. The following relations for its density modes, of angular frequency ω, are taken as given.

In a spherical trap of angular frequency ω₀, a polynomial mode with radial quantum number n, angular momentum quantum number l and degree p = 2n+l has ω²/ω₀² = p + [p(p+1) − l(l+1)]/2.

In an axially symmetric trap with radial and axial angular frequencies ω_r and ω_z, the anisotropy is λ = ω_z/ω_r. For an axially symmetric mode whose density variation is quadratic in the coordinates, s denotes ω²/ω_r². It satisfies λ² = s(s−4)/(3s−10), so dλ²/ds = (3s²−20s+40)/(3s−10)².

The theorems are algebraic identities, with n, l and s treated as real numbers.
-/

open Real

namespace AlgebraicIdentitiesForTheCollectiveMode

/-- With p = 2n + l, the expression p + [p(p+1) − l(l+1)]/2 for the squared mode frequency ω²/ω₀² in a spherical trap equals 2n² + 2nl + 3n + l. -/
theorem spherical_trap_eigenvalue_in_quantum_numbers (n l : ℝ) :
    2 * n + l + ((2 * n + l) * (2 * n + l + 1) - l * (l + 1)) / 2 = 2 * n ^ 2 + 2 * n * l + 3 * n + l := by
  ring

/-- For s > 0, the numerator 3s² − 20s + 40 of the derivative dλ²/ds of the squared trap anisotropy equals 3(s − 10/3)² + 20/3. -/
theorem squared_anisotropy_derivative_numerator_as_completed_square (s : ℝ) (hs : 0 < s) :
    3 * s ^ 2 - 20 * s + 40 = 3 * (s - 10 / 3) ^ 2 + 20 / 3 := by
  ring

end AlgebraicIdentitiesForTheCollectiveMode
